import Mathlib

/-!
# Reaction field of a Debye solvent acting on an oscillating dipole

A solute occupies a cavity in a Debye dielectric with static and high-frequency relative permittivities epA and epB and Debye time td; ee is any relative permittivity. A surface-charge mode has field-energy fraction LL inside the cavity, response Kq (apparent-charge amplitude per solute-potential amplitude) and relaxation time td·D(epB)/D(epA), where D(ee) = ee(1−LL)+LL and Dsy = D(epA). For a sphere, LL = ll/(2ll+1) at multipole order ll; τ is the dipole mode's relaxation time.

A harmonic dipole (frequency ω₀, polarisability α) at the centre of a sphere of radius a has coupling rr = α/(4πε₀a³). The Onsager factor f(ee) = 1−3/(2ee+1) gives kas = f(epA) and kai = f(epB). Deviations from equilibrium vary as exp(pp·t/τ), with characteristic equation (pp²+ww²)(1+pp) = δ·ww², where ww = ω₀τ√(1−rr·kai) and δ = rr(kas−kai)/(1−rr·kai). Its real root is −y. Fast oscillation means ww ≫ 1.
-/

open Real

namespace ReactionFieldOfADebyeSolvent

/-- The response Kq = 1/D(ee) − 1 satisfies the mode's equation for continuity of the normal displacement at the cavity surface, written for unit solute potential. -/
theorem mode_response_satisfies_displacement_continuity (ee LL Kq : ℝ) (hee : 0 < ee) (hLL : 0 < LL) (hne : ee * (1 - LL) + LL ≠ 0)
    (eKq : Kq = 1 / (ee * (1 - LL) + LL) - 1) :
    (-ee) * (1 - LL) * (1 + Kq) = (-(1 - LL)) + LL * Kq := by
  subst eKq
  field_simp
  ring

/-- The derivative of a mode's relaxation time with respect to its inside energy fraction LL is td·(epA − epB)/Dsy². -/
theorem mode_time_derivative_in_energy_fraction (td epA epB LL Dsy : ℝ) (htd : 0 < td) (hepA : 0 < epA) (hepB : 0 < epB) (hLL : 0 < LL)
    (hne : epA * (1 - LL) + LL ≠ 0) (hne1 : Dsy ^ 2 ≠ 0) (eDsy : Dsy = epA * (1 - LL) + LL) :
    deriv (fun LL ↦ td * (epB * (1 - LL) + LL) / (epA * (1 - LL) + LL)) LL = td * (epA - epB) / Dsy ^ 2 := by
  subst eDsy
  have hder : HasDerivAt (fun LL ↦ td * (epB * (1 - LL) + LL) / (epA * (1 - LL) + LL)) _ LL :=
    (((((hasDerivAt_id' _).const_sub 1).const_mul epB).fun_add (hasDerivAt_id' _)).const_mul td).fun_div ((((hasDerivAt_id' _).const_sub 1).const_mul epA).fun_add (hasDerivAt_id' _)) hne
  rw [hder.deriv]
  ring

/-- With the sphere's value LL = ll/(2ll+1), the mode relaxation time equals td·((ll+1)·epB + ll)/((ll+1)·epA + ll). -/
theorem sphere_mode_relaxation_time (td epA epB ll : ℝ) (htd : 0 < td) (hepA : 0 < epA) (hepB : 0 < epB)
    (hne : epA * (1 - ll / (2 * ll + 1)) + ll / (2 * ll + 1) ≠ 0) (hne1 : 2 * ll + 1 ≠ 0)
    (hne2 : (ll + 1) * epA + ll ≠ 0) :
    td * (epB * (1 - ll / (2 * ll + 1)) + ll / (2 * ll + 1)) / (epA * (1 - ll / (2 * ll + 1)) + ll / (2 * ll + 1)) = td * ((ll + 1) * epB + ll) / ((ll + 1) * epA + ll) := by
  grind

/-- For the dipole mode of a sphere, LL = 1/3, the negative of the response equals the Onsager factor 1 − 3/(2ee+1). -/
theorem dipole_mode_response_gives_onsager_factor (ee : ℝ) (hee : 0 < ee) (hne : ee * (1 - 1 / 3) + 1 / 3 ≠ 0) :
    -(1 / (ee * (1 - 1 / 3) + 1 / 3) - 1) = 1 - 3 / (2 * ee + 1) := by
  field_simp
  ring

/-- The term 2y − 3y², which enters the slope of the left side of the real-root equation (1 + y²/ww²)(1 − y) = δ, falls short of 1/3 by (3y − 1)²/3. -/
theorem root_equation_slope_term_gap_is_square (y : ℝ) (hy : 0 < y) :
    1 / 3 - (2 * y - 3 * y ^ 2) = (3 * y - 1) ^ 2 / 3 := by
  ring

/-- With δ·ww² written as (ww² + y²)(1 − y), the characteristic cubic is the product of pp + y and the quadratic pp² + (1 − y)pp + ww² − y(1 − y). The identity is stated for positive pp, ww and y. -/
theorem characteristic_cubic_factorisation (ww pp y : ℝ) (hww : 0 < ww) (hpp : 0 < pp) (hy : 0 < y) :
    (pp ^ 2 + ww ^ 2) * (1 + pp) - (ww ^ 2 + y ^ 2) * (1 - y) = (pp + y) * (pp ^ 2 + (1 - y) * pp + ww ^ 2 - y * (1 - y)) := by
  ring

/-- For positive pp, ww and y, the quadratic factor of the characteristic cubic equals (pp + (1 − y)/2)² + ww² − (1 − y)(1 + 3y)/4. -/
theorem quadratic_factor_completed_square (ww pp y : ℝ) (hww : 0 < ww) (hpp : 0 < pp) (hy : 0 < y) :
    pp ^ 2 + (1 - y) * pp + ww ^ 2 - y * (1 - y) = (pp + (1 - y) / 2) ^ 2 + ww ^ 2 - (1 - y) * (1 + 3 * y) / 4 := by
  ring

/-- The term (1 − y)(1 + 3y)/4, which is subtracted from ww² in the squared dimensionless oscillation frequency, falls short of 1/3 by (3y − 1)²/12. -/
theorem squared_frequency_reduction_gap_is_square (y : ℝ) (hy : 0 < y) :
    1 / 3 - (1 - y) * (1 + 3 * y) / 4 = (3 * y - 1) ^ 2 / 12 := by
  ring

/-- The difference f(epA) − f(epB) = 3/(2epB+1) − 3/(2epA+1) of the static and high-frequency Onsager factors equals 6(epA − epB)/((2epA+1)(2epB+1)). -/
theorem static_minus_high_frequency_onsager_factor (epA epB : ℝ) (hepA : 0 < epA) (hepB : 0 < epB) :
    3 / (2 * epB + 1) - 3 / (2 * epA + 1) = 6 * (epA - epB) / ((2 * epA + 1) * (2 * epB + 1)) := by
  field_simp
  ring

/-- The expression (f(epA) − f(epB))/(2τ), the amplitude damping rate per unit coupling rr for fast oscillation and weak coupling, equals 3(epA − epB)/(td·(2epB+1)²). -/
theorem weak_coupling_damping_coefficient (td epA epB : ℝ) (htd : 0 < td) (hepA : 0 < epA) (hepB : 0 < epB)
    (hne : 2 * (td * (epB * (1 - 1 / 3) + 1 / 3) / (epA * (1 - 1 / 3) + 1 / 3)) ≠ 0)
    (hne1 : epA * (1 - 1 / 3) + 1 / 3 ≠ 0) :
    (3 / (2 * epB + 1) - 3 / (2 * epA + 1)) / (2 * (td * (epB * (1 - 1 / 3) + 1 / 3) / (epA * (1 - 1 / 3) + 1 / 3))) = 3 * (epA - epB) / (td * (2 * epB + 1) ^ 2) := by
  field_simp
  ring

/-- The ratio (1 − rr·kai)/(1 − rr·kas), the fast-oscillation expression for the non-oscillating relaxation time in units of τ, has derivative kas − kai with respect to the coupling rr at rr = 0. -/
theorem relaxation_time_ratio_slope_at_zero_coupling (kas kai : ℝ) (hkas : 0 < kas) (hkai : 0 < kai) (hne : 1 - 0 * kas ≠ 0) :
    deriv (fun rr ↦ (1 - rr * kai) / (1 - rr * kas)) 0 = kas - kai := by
  have hder : HasDerivAt (fun rr ↦ (1 - rr * kai) / (1 - rr * kas)) _ 0 :=
    (((hasDerivAt_id' _).mul_const kai).const_sub 1).fun_div (((hasDerivAt_id' _).mul_const kas).const_sub 1) (by positivity)
  rw [hder.deriv]
  ring

end ReactionFieldOfADebyeSolvent
